import Mathlib

/-!
# Fields of charges on a dielectric wall and in a dielectric slit

An ion passing a charged wall is deflected by the normal electric field. The wall is a uniform linear dielectric of relative permittivity kk filling z < 0, with vacuum above; z is the height above its surface.

For a point charge on the surface, the potential at distance r is taken as 2/(kk + 1)/(4πr), in units of charge/ε₀.

A slit has a second wall of the same permittivity filling z > ws, so ws is the gap width. With bsym = (kk − 1)/(kk + 1), a Fourier mode of surface charge on z = 0, with wavenumber q and amplitude σ, is taken to have the gap potential

φ(z) = [exp(−q·z) − bsym·exp(−q(2ws − z))] / [q(kk + 1)(1 − bsym²·exp(−2q·ws))],

in units of σ/ε₀. The mode's normal field is −dφ/dz. The theorems differentiate these two given potentials.
-/

open Real

namespace FieldsOfChargesOnADielectric

/-- For positive r and kk, the radial field of the potential 2/(kk + 1)/(4πr), multiplied by 2πr²(1 + kk), equals 1. That is, the displacement flux through a sphere centred on the charge, half in vacuum and half in the dielectric, is 1 in units of the charge. -/
theorem interface_point_charge_potential_has_unit_flux (r kk : ℝ) (hr : 0 < r) (hkk : 0 < kk) :
    (-2) * π * r ^ 2 * (1 + kk) * deriv (fun r ↦ 2 / (kk + 1) / (4 * π * r)) r = 1 := by
  have hder : HasDerivAt (fun r ↦ 2 / (kk + 1) / (4 * π * r)) _ r :=
    (hasDerivAt_const _ (2 / (kk + 1))).fun_div ((hasDerivAt_id' _).const_mul (4 * π)) (by positivity)
  rw [hder.deriv]
  field_simp
  ring

/-- For positive q, z, ws and kk and nonzero denominators, kk + 1 times the normal field −dφ/dz of the slit mode equals [exp(−q·z) + bsym·exp(−q(2ws − z))] / [1 − bsym²·exp(−2q·ws)]. -/
theorem slit_mode_normal_field_from_potential (q z ws kk bsym : ℝ) (hq : 0 < q) (hz : 0 < z) (hws : 0 < ws) (hkk : 0 < kk)
    (hne : q * (kk + 1) * (1 - ((kk - 1) / (kk + 1)) ^ 2 * exp ((-2) * q * ws)) ≠ 0)
    (hne1 : 1 - bsym ^ 2 * exp ((-2) * q * ws) ≠ 0) (ebsym : bsym = (kk - 1) / (kk + 1)) :
    (-(kk + 1)) * deriv (fun z ↦ (exp ((-q) * z) - (kk - 1) / (kk + 1) * exp ((-q) * (2 * ws - z))) / (q * (kk + 1) * (1 - ((kk - 1) / (kk + 1)) ^ 2 * exp ((-2) * q * ws)))) z = (exp ((-q) * z) + bsym * exp ((-q) * (2 * ws - z))) / (1 - bsym ^ 2 * exp ((-2) * q * ws)) := by
  subst ebsym
  have hder : HasDerivAt (fun z ↦ (exp ((-q) * z) - (kk - 1) / (kk + 1) * exp ((-q) * (2 * ws - z))) / (q * (kk + 1) * (1 - ((kk - 1) / (kk + 1)) ^ 2 * exp ((-2) * q * ws)))) _ z :=
    (((hasDerivAt_id' _).const_mul (-q)).exp.fun_sub ((((hasDerivAt_id' _).const_sub (2 * ws)).const_mul (-q)).exp.const_mul ((kk - 1) / (kk + 1)))).div_const (q * (kk + 1) * (1 - ((kk - 1) / (kk + 1)) ^ 2 * exp ((-2) * q * ws)))
  rw [hder.deriv]
  field_simp
  ring

end FieldsOfChargesOnADielectric
